import Mathlib

/-!
# Front threshold of a fully depleted p-channel film

An n-type film of thickness ts, permittivity es and uniform donor charge density rho lies between a front oxide and a buried oxide. It is fully depleted, and the oxides hold no charge. The depth x runs from the front surface (potential pf) to the back surface (potential pb).

In the threshold theorems, potential zero is where the electron density equals the donor density, and at −p2 the hole density equals it. Front threshold means front-surface potential −p2 without sheet charge at the front surface; the back surface has none either. The back-surface potential is y, with −p2 at the inversion edge and 0 at the accumulation edge. Per area, cs, cf and cb are the capacitances of film, front oxide and buried oxide, and qd is the donor charge. Gate voltages are counted from their flat-band values. The theorems assume pf, pb and y positive.
-/

open Real

namespace FrontThresholdOfAFullyDepleted

/-- The parabolic potential profile of the depleted film takes the value pb at the back surface. -/
theorem potential_at_back_surface (ts rho es pf pb : ℝ) (hts : 0 < ts) (hrho : 0 < rho) (hes : 0 < es) (hpf : 0 < pf)
    (hpb : 0 < pb) :
    pf + (pb - pf) * ts / ts + rho / (2 * es) * ts * (ts - ts) = pb := by
  field_simp
  ring

/-- For the parabolic potential, the displacement at the front surface, counted positive towards the back, is the film capacitance es/ts times pf − pb, minus half the donor charge per area. -/
theorem displacement_at_front_surface (ts rho es pf pb : ℝ) (hts : 0 < ts) (hrho : 0 < rho) (hes : 0 < es) (hpf : 0 < pf)
    (hpb : 0 < pb) :
    (-es) * deriv (fun x ↦ pf + (pb - pf) * x / ts + rho / (2 * es) * x * (ts - x)) 0 = es / ts * (pf - pb) - rho * ts / 2 := by
  have hder : HasDerivAt (fun x ↦ pf + (pb - pf) * x / ts + rho / (2 * es) * x * (ts - x)) _ 0 :=
    ((((hasDerivAt_id' _).const_mul (pb - pf)).div_const ts).const_add pf).fun_add (((hasDerivAt_id' _).const_mul (rho / (2 * es))).fun_mul ((hasDerivAt_id' _).const_sub ts))
  rw [hder.deriv]
  field_simp
  ring

/-- For the parabolic potential, the displacement in the film at the back surface, counted positive from front to back, is the film capacitance es/ts times pf − pb, plus half the donor charge per area. -/
theorem displacement_at_back_surface (ts rho es pf pb : ℝ) (hts : 0 < ts) (hrho : 0 < rho) (hes : 0 < es) (hpf : 0 < pf)
    (hpb : 0 < pb) :
    (-es) * deriv (fun x ↦ pf + (pb - pf) * x / ts + rho / (2 * es) * x * (ts - x)) ts = es / ts * (pf - pb) + rho * ts / 2 := by
  have hder : HasDerivAt (fun x ↦ pf + (pb - pf) * x / ts + rho / (2 * es) * x * (ts - x)) _ ts :=
    ((((hasDerivAt_id' _).const_mul (pb - pf)).div_const ts).const_add pf).fun_add (((hasDerivAt_id' _).const_mul (rho / (2 * es))).fun_mul ((hasDerivAt_id' _).const_sub ts))
  rw [hder.deriv]
  field_simp
  ring

/-- The front threshold voltage at the accumulation edge minus that at the inversion edge is −p2·cs/cf. -/
theorem front_threshold_accumulation_sub_inversion (p2 cs cf qd : ℝ) (hp2 : 0 < p2) (hcs : 0 < cs) (hcf : 0 < cf) (hqd : 0 < qd) :
    (-p2) - cs / cf * (p2 + 0) - qd / (2 * cf) - ((-p2) - cs / cf * (p2 + (-p2)) - qd / (2 * cf)) = (-p2) * cs / cf := by
  ring

/-- At front threshold, the back-gate voltage at the accumulation edge exceeds that at the inversion edge by p2·(1 + cs/cb). -/
theorem back_gate_transition_width (p2 cs cb qd : ℝ) (hp2 : 0 < p2) (hcs : 0 < cs) (hcb : 0 < cb) (hqd : 0 < qd) :
    0 * (1 + cs / cb) + cs / cb * p2 - qd / (2 * cb) - ((-p2) * (1 + cs / cb) + cs / cb * p2 - qd / (2 * cb)) = p2 * (1 + cs / cb) := by
  ring

/-- The derivative of the front threshold voltage with respect to the back-surface potential, divided by that of the back-gate voltage, is −cs·cb/(cf·(cs + cb)). -/
theorem front_threshold_slope_with_back_gate (y p2 cs cf cb qd : ℝ) (hy : 0 < y) (hp2 : 0 < p2) (hcs : 0 < cs) (hcf : 0 < cf)
    (hcb : 0 < cb) (hqd : 0 < qd)
    (hne : deriv (fun y ↦ y * (1 + cs / cb) + cs / cb * p2 - qd / (2 * cb)) y ≠ 0) :
    deriv (fun y ↦ (-p2) - cs / cf * (p2 + y) - qd / (2 * cf)) y / deriv (fun y ↦ y * (1 + cs / cb) + cs / cb * p2 - qd / (2 * cb)) y = (-cs) * cb / (cf * (cs + cb)) := by
  have hder1 : HasDerivAt (fun y ↦ (-p2) - cs / cf * (p2 + y) - qd / (2 * cf)) _ y :=
    ((((hasDerivAt_id' _).const_add p2).const_mul (cs / cf)).const_sub (-p2)).sub_const (qd / (2 * cf))
  have hder2 : HasDerivAt (fun y ↦ y * (1 + cs / cb) + cs / cb * p2 - qd / (2 * cb)) _ y :=
    (((hasDerivAt_id' _).mul_const (1 + cs / cb)).add_const (cs / cb * p2)).sub_const (qd / (2 * cb))
  rw [hder1.deriv, hder2.deriv]
  field_simp
  ring

end FrontThresholdOfAFullyDepleted
